import Mathlib

/-!
# Magnetic response and density of states of an isotropic electron band

Electrons of charge −e and effective mass m occupy one isotropic parabolic band in a magnetic field B along +z. They obey the linearized Boltzmann equation with elastic collisions, described by a relaxation time tu that is held constant in the derivatives. The cyclotron frequency is wc = eB/m, and kx and ky are the wave vector components perpendicular to the field. Lx and Ly are the response functions for the source terms kx and ky; multiplied by ħ/m, they become those for the velocity components. In the last theorem, en is the electron energy measured from the band bottom, ms the effective mass m, hs the reduced Planck constant ħ, and nE the number of states per volume with energies up to en, counting both spins.
-/

open Real

namespace MagneticResponseAndDensityOfStates

/-- The function Lx solves the relaxation-time equation with the magnetic force term and the source kx. -/
theorem response_x_solves_magnetic_relaxation_equation (kx ky tu wc Lx : ℝ) (htu : 0 < tu) (hwc : 0 < wc)
    (eLx : Lx = tu * (kx + wc * tu * ky) / (1 + (wc * tu) ^ 2)) :
    Lx / tu - wc * (ky * deriv (fun kx ↦ tu * (kx + wc * tu * ky) / (1 + (wc * tu) ^ 2)) kx - kx * deriv (fun ky ↦ tu * (kx + wc * tu * ky) / (1 + (wc * tu) ^ 2)) ky) = kx := by
  subst eLx
  have hder1 : HasDerivAt (fun kx ↦ tu * (kx + wc * tu * ky) / (1 + (wc * tu) ^ 2)) _ kx :=
    (((hasDerivAt_id' _).add_const (wc * tu * ky)).const_mul tu).div_const (1 + (wc * tu) ^ 2)
  have hder2 : HasDerivAt (fun ky ↦ tu * (kx + wc * tu * ky) / (1 + (wc * tu) ^ 2)) _ ky :=
    ((((hasDerivAt_id' _).const_mul (wc * tu)).const_add kx).const_mul tu).div_const (1 + (wc * tu) ^ 2)
  rw [hder1.deriv, hder2.deriv]
  field_simp
  ring

/-- The function Ly solves the relaxation-time equation with the magnetic force term and the source ky. -/
theorem response_y_solves_magnetic_relaxation_equation (kx ky tu wc Ly : ℝ) (htu : 0 < tu) (hwc : 0 < wc)
    (eLy : Ly = tu * (ky - wc * tu * kx) / (1 + (wc * tu) ^ 2)) :
    Ly / tu - wc * (ky * deriv (fun kx ↦ tu * (ky - wc * tu * kx) / (1 + (wc * tu) ^ 2)) kx - kx * deriv (fun ky ↦ tu * (ky - wc * tu * kx) / (1 + (wc * tu) ^ 2)) ky) = ky := by
  subst eLy
  have hder1 : HasDerivAt (fun kx ↦ tu * (ky - wc * tu * kx) / (1 + (wc * tu) ^ 2)) _ kx :=
    ((((hasDerivAt_id' _).const_mul (wc * tu)).const_sub ky).const_mul tu).div_const (1 + (wc * tu) ^ 2)
  have hder2 : HasDerivAt (fun ky ↦ tu * (ky - wc * tu * kx) / (1 + (wc * tu) ^ 2)) _ ky :=
    (((hasDerivAt_id' _).sub_const (wc * tu * kx)).const_mul tu).div_const (1 + (wc * tu) ^ 2)
  rw [hder1.deriv, hder2.deriv]
  field_simp
  ring

/-- For a parabolic band, the density of states at energy en, multiplied by one third of the squared electron speed, equals the number of states per volume up to that energy divided by the effective mass. -/
theorem density_of_states_times_third_of_squared_speed (en ms hs nE : ℝ) (hen : 0 < en) (hms : 0 < ms) (hhs : 0 < hs)
    (enE : nE = (√(2 * ms * en / hs ^ 2)) ^ 3 / (3 * π ^ 2)) :
    deriv (fun en ↦ (√(2 * ms * en / hs ^ 2)) ^ 3 / (3 * π ^ 2)) en * (2 * en / ms) / 3 = nE / ms := by
  subst enE
  have hder : HasDerivAt (fun en ↦ (√(2 * ms * en / hs ^ 2)) ^ 3 / (3 * π ^ 2)) _ en :=
    (((((hasDerivAt_id' _).const_mul (2 * ms)).div_const (hs ^ 2)).sqrt (by positivity)).fun_pow 3).div_const (3 * π ^ 2)
  rw [hder.deriv]
  grind

end MagneticResponseAndDensityOfStates
